import Mathlib

/-!
# Reaction rate in a non-isothermal catalyst pellet

An exothermic, irreversible first-order reaction with an Arrhenius rate constant runs at steady state in a catalyst pellet. The effective diffusivity Dₑ, the thermal conductivity λ and the reaction enthalpy ΔH < 0 per mole of reactant are constant. The surface has uniform reactant concentration Cₛ and temperature Tₛ. Heat carried by the diffusing species is neglected.

At a point with reactant concentration C, u = 1 − C/Cₛ is the relative concentration drop. The symbol b is (−ΔH)DₑCₛ/(λTₛ), and g is E/(RTₛ), with activation energy E and gas constant R. The local temperature is Tₛ(1 + b·u). The relative rate, meaning the local rate divided by the rate at surface conditions, is (1 − u)·exp(b·g·u/(1 + b·u)), also called gs. The variable z = (1 + b)·u/(1 + b·u) is a rescaled concentration drop.
-/

open Real

namespace ReactionRateInANonIsothermal

/-- The derivative of the relative rate with respect to the concentration drop u is (b·g·(1 − u)/(1 + b·u)² − 1)·exp(b·g·u/(1 + b·u)). -/
theorem deriv_relative_rate (u b g : ℝ) (hu : 0 < u) (hb : 0 < b) (hg : 0 < g) :
    deriv (fun u ↦ (1 - u) * exp (b * g * u / (1 + b * u))) u = (b * g * (1 - u) / (1 + b * u) ^ 2 - 1) * exp (b * g * u / (1 + b * u)) := by
  have hder : HasDerivAt (fun u ↦ (1 - u) * exp (b * g * u / (1 + b * u))) _ u :=
    ((hasDerivAt_id' _).const_sub 1).fun_mul (((hasDerivAt_id' _).const_mul (b * g)).fun_div (((hasDerivAt_id' _).const_mul b).const_add 1) (by positivity)).exp
  rw [hder.deriv]
  ring

/-- At surface conditions, u = 0, the derivative of the relative rate with respect to u is b·g − 1. -/
theorem deriv_relative_rate_at_surface (b g : ℝ) (hb : 0 < b) (hg : 0 < g) (hne : 1 + b * 0 ≠ 0) :
    deriv (fun u ↦ (1 - u) * exp (b * g * u / (1 + b * u))) 0 = b * g - 1 := by
  have hder : HasDerivAt (fun u ↦ (1 - u) * exp (b * g * u / (1 + b * u))) _ 0 :=
    ((hasDerivAt_id' _).const_sub 1).fun_mul (((hasDerivAt_id' _).const_mul (b * g)).fun_div (((hasDerivAt_id' _).const_mul b).const_add 1) (by positivity)).exp
  rw [hder.deriv]
  simp
  ring

/-- The square of the temperature ratio 1 + b·u exceeds 4·(1 + b)·u·(1 − u) by exactly (1 − (2 + b)·u)². -/
theorem temperature_ratio_sq_sub_eq_sq (u b : ℝ) (hu : 0 < u) (hb : 0 < b) :
    (1 + b * u) ^ 2 - 4 * (1 + b) * u * (1 - u) = (1 - (2 + b) * u) ^ 2 := by
  ring

/-- The relative rate divided by the concentration drop, gs/u, equals (1 + b)·(1 − z)/z·exp(b·g·z/(1 + b)) in terms of the rescaled drop z. -/
theorem relative_rate_div_drop_eq_in_rescaled_drop (u b g gs z : ℝ) (hu : 0 < u) (hb : 0 < b) (hg : 0 < g)
    (egs : gs = (1 - u) * exp (b * g * u / (1 + b * u))) (ez : z = (1 + b) * u / (1 + b * u)) :
    gs / u = (1 + b) * (1 - z) / z * exp (b * g * z / (1 + b)) := by
  subst ez egs
  field_simp
  ring

end ReactionRateInANonIsothermal
